import Mathlib

/-!
# Hafnium and zirconium amides in a deep round hole: diffusion and reading sensitivities

A hafnium amide and a zirconium amide, dosed together, compete for the same wall sites in a long, narrow round hole. Molecules collide only with the walls, which re-emit them diffusely.

For either gas, dk is the hole diameter, vk the mean molecular speed and sk the probability of reacting on striking a free site. The Knudsen diffusivity is dk·vk/3, and the loss rate constant on bare walls is sk·vk/dk.

The readings are the Hf/Zr atomic ratios q1 on the flat top and q2 deep in the hole, the equivalent coated depth q3, and the decay length q4 of the zirconium coverage ahead of the coating front. Both q3 and q4 are in units of the hole diameter.

In the narrow-front model, the hafnium amide pressure is proportional to q3²·q2/(1 + q2), the zirconium amide pressure to q3²/(1 + q2), and the hafnium amide's reaction probability is q1/(3·q2·q4²).
-/

open Real

namespace HafniumAndZirconiumAmidesInA

/-- The Knudsen diffusivity divided by the loss rate constant on bare walls equals dk²/(3·sk). -/
theorem diffusivity_div_loss_rate_eq_diameter_sq_div_three_sticking (dk vk sk : ℝ) (hdk : 0 < dk) (hvk : 0 < vk) (hsk : 0 < sk) :
    dk * vk / 3 / (sk * vk / dk) = dk ^ 2 / (3 * sk) := by
  field_simp

/-- The derivative of the logarithm of the hafnium amide pressure with respect to the logarithm of the deep Hf/Zr ratio q2, at fixed coated depth q3, is 1/(1 + q2). -/
theorem hafnium_pressure_log_log_derivative_in_deep_ratio (q2 q3 : ℝ) (hq2 : 0 < q2) (hq3 : 0 < q3) :
    q2 * deriv (fun q2 ↦ log (q3 ^ 2 * q2 / (1 + q2))) q2 = 1 / (1 + q2) := by
  have hder : HasDerivAt (fun q2 ↦ log (q3 ^ 2 * q2 / (1 + q2))) _ q2 :=
    (((hasDerivAt_id' _).const_mul (q3 ^ 2)).fun_div ((hasDerivAt_id' _).const_add 1) (by positivity)).log (by positivity)
  rw [hder.deriv]
  field_simp
  ring

/-- The derivative of the logarithm of the zirconium amide pressure with respect to the logarithm of the deep Hf/Zr ratio q2, at fixed coated depth q3, is −q2/(1 + q2). -/
theorem zirconium_pressure_log_log_derivative_in_deep_ratio (q2 q3 : ℝ) (hq2 : 0 < q2) (hq3 : 0 < q3) :
    q2 * deriv (fun q2 ↦ log (q3 ^ 2 / (1 + q2))) q2 = (-q2) / (1 + q2) := by
  have hder : HasDerivAt (fun q2 ↦ log (q3 ^ 2 / (1 + q2))) _ q2 :=
    ((hasDerivAt_const _ (q3 ^ 2)).fun_div ((hasDerivAt_id' _).const_add 1) (by positivity)).log (by positivity)
  rw [hder.deriv]
  field_simp
  ring

/-- The derivative of the logarithm of the hafnium amide's reaction probability with respect to the logarithm of the zirconium decay length q4, at fixed Hf/Zr ratios q1 and q2, is −2. -/
theorem hafnium_sticking_log_log_derivative_in_zirconium_decay_length (q1 q2 q4 : ℝ) (hq1 : 0 < q1) (hq2 : 0 < q2) (hq4 : 0 < q4) :
    q4 * deriv (fun q4 ↦ log (q1 / (q2 * 3 * q4 ^ 2))) q4 = -2 := by
  have hder : HasDerivAt (fun q4 ↦ log (q1 / (q2 * 3 * q4 ^ 2))) _ q4 :=
    ((hasDerivAt_const _ q1).fun_div (((hasDerivAt_id' _).fun_pow 2).const_mul (q2 * 3)) (by positivity)).log (by positivity)
  rw [hder.deriv]
  field_simp
  ring

end HafniumAndZirconiumAmidesInA
